import Mathlib

/-!
# Two-pole Gaussian noise and the margin of an SRAM cell

The noise voltage v of an SRAM cell is modelled as stationary Gaussian white noise w, with ⟨w(t)w(t′)⟩ = D δ(t−t′), filtered by two cascaded linear stages: t1·du/dt = −u + w and t2·dv/dt = −v + u. The time constants t1 and t2 are positive and, here, distinct. At time t after a unit impulse, the response is h(t) = (exp(−t/t1) − exp(−t/t2))/(t1 − t2). The variances of v and dv/dt are D times the integrals of h² and (dh/dt)² over t ≥ 0. Samples of v a time tau apart have the correlation coefficient ρ(tau) = (t1·exp(−tau/t1) − t2·exp(−tau/t2))/(t1 − t2). The symbol sg is the rms value of v, and Mm is the margin from the operating point to a threshold. The mean rate of upward crossings of this threshold is exp(−Mm²/(2·sg²))/(2π√(t1·t2)).
-/

open Real

namespace TwoPoleGaussianNoiseAndThe

/-- For t > 0, the impulse response h satisfies t2·dh/dt + h = exp(−t/t1)/t1, the equation of the second stage driven by the impulse response of the first. -/
theorem impulse_response_satisfies_second_stage_equation (t t1 t2 : ℝ) (ht : 0 < t) (ht1 : 0 < t1) (ht2 : 0 < t2) (hne : t1 - t2 ≠ 0) :
    t2 * deriv (fun t ↦ (exp ((-t) / t1) - exp ((-t) / t2)) / (t1 - t2)) t + (exp ((-t) / t1) - exp ((-t) / t2)) / (t1 - t2) = exp ((-t) / t1) / t1 := by
  have hder : HasDerivAt (fun t ↦ (exp ((-t) / t1) - exp ((-t) / t2)) / (t1 - t2)) _ t :=
    (((hasDerivAt_id' _).fun_neg.div_const t1).exp.fun_sub ((hasDerivAt_id' _).fun_neg.div_const t2).exp).div_const (t1 - t2)
  rw [hder.deriv]
  field_simp
  ring

/-- The expression obtained by integrating h² term by term, which is the voltage variance divided by D, simplifies to 1/(2(t1 + t2)). -/
theorem voltage_variance_expression_simplifies (t1 t2 : ℝ) (ht1 : 0 < t1) (ht2 : 0 < t2) (hne : (t1 - t2) ^ 2 ≠ 0) :
    (t1 / 2 + t2 / 2 - 2 * t1 * t2 / (t1 + t2)) / (t1 - t2) ^ 2 = 1 / (2 * (t1 + t2)) := by
  grind

/-- The expression obtained by integrating (dh/dt)² term by term, which is the variance of the slope dv/dt divided by D, simplifies to 1/(2·t1·t2·(t1 + t2)). -/
theorem slope_variance_expression_simplifies (t1 t2 : ℝ) (ht1 : 0 < t1) (ht2 : 0 < t2) (hne : (t1 - t2) ^ 2 ≠ 0) :
    (1 / (2 * t1) + 1 / (2 * t2) - 2 / (t1 + t2)) / (t1 - t2) ^ 2 = 1 / (2 * t1 * t2 * (t1 + t2)) := by
  grind

/-- The derivative of the two-pole correlation coefficient ρ with respect to the lag tau vanishes at tau = 0. -/
theorem correlation_has_zero_slope_at_zero_lag (t1 t2 : ℝ) (ht1 : 0 < t1) (ht2 : 0 < t2) (hne : t1 - t2 ≠ 0) :
    1 + deriv (fun tau ↦ (t1 * exp ((-tau) / t1) - t2 * exp ((-tau) / t2)) / (t1 - t2)) 0 = 1 := by
  have hder : HasDerivAt (fun tau ↦ (t1 * exp ((-tau) / t1) - t2 * exp ((-tau) / t2)) / (t1 - t2)) _ 0 :=
    ((((hasDerivAt_id' _).fun_neg.div_const t1).exp.const_mul t1).fun_sub (((hasDerivAt_id' _).fun_neg.div_const t2).exp.const_mul t2)).div_const (t1 - t2)
  rw [hder.deriv]
  field_simp
  ring

/-- At fixed margin Mm, the exponential factor F = exp(−Mm²/(2·sg²)) of the crossing rate has the logarithmic sensitivity (sg/F)·dF/dsg = Mm²/sg² to the rms noise sg. -/
theorem log_sensitivity_of_crossing_factor_to_rms_noise (sg Mm : ℝ) (hsg : 0 < sg) (hMm : 0 < Mm) :
    sg * deriv (fun sg ↦ exp ((-Mm ^ 2) / (2 * sg ^ 2))) sg / exp ((-Mm ^ 2) / (2 * sg ^ 2)) = Mm ^ 2 / sg ^ 2 := by
  have hder : HasDerivAt (fun sg ↦ exp ((-Mm ^ 2) / (2 * sg ^ 2))) _ sg :=
    ((hasDerivAt_const _ (-Mm ^ 2)).fun_div (((hasDerivAt_id' _).fun_pow 2).const_mul 2) (by positivity)).exp
  rw [hder.deriv]
  field_simp
  ring

end TwoPoleGaussianNoiseAndThe
